import Mathlib

/-!
# Geometric-phase signal of a wave packet on a pseudorotation ring

A Gaussian nuclear packet starts at angle 0 on a ring around a conical intersection (linear Jahn–Teller coupling). Δ is the density with geometric phase minus that without, at angle π+δ. The two shortest routes give Δ ∝ −(cos θ/s)·exp[−(π²+(δ−φc)²)/(2s²)], taken as given. Here θ is their relative phase, φc the packet's centre and s its current width (density standard deviation).

In the first theorem, u is the ring angle. In the second, w is s, while u = δ−π−φc and u+2π are the displacements of the routes' unwrapped endpoints from the centre. In the third, w is the initial width, T = ħt/(2Iw²) at time t and reference moment of inertia I, and v is the factor multiplying I, so s² = w²(1+T²/v²). There the detector sits at π and the mean angular momentum is zero, so δ = φc = θ = 0.
-/

open Real

namespace GeometricPhaseSignalOfAWave

/-- The lower electronic eigenvector (−sin(u/2), cos(u/2)) is orthogonal to its derivative with respect to the ring angle u. -/
theorem lower_eigenvector_orthogonal_to_its_derivative (u : ℝ) :
    sin (u / 2) * deriv (fun u ↦ sin (u / 2)) u + cos (u / 2) * deriv (fun u ↦ cos (u / 2)) u = 0 := by
  have hder1 : HasDerivAt (fun u ↦ sin (u / 2)) _ u :=
    ((hasDerivAt_id' _).div_const 2).sin
  have hder2 : HasDerivAt (fun u ↦ cos (u / 2)) _ u :=
    ((hasDerivAt_id' _).div_const 2).cos
  rw [hder1.deriv, hder2.deriv]
  ring

/-- The Gaussian decay exponents of the two route amplitudes, u²/(4w²) and (u+2π)²/(4w²), add up to (u+π)²/(2w²) + π²/(2w²), where u+π = δ−φc. -/
theorem two_route_gaussian_exponents_sum (u w : ℝ) (hw : 0 < w) :
    (u ^ 2 + (u + 2 * π) ^ 2) / (4 * w ^ 2) = (u + π) ^ 2 / (2 * w ^ 2) + π ^ 2 / (2 * w ^ 2) := by
  ring

/-- Up to an additive constant, the two-route ln|Δ| at the point opposite the start is −ln(s²)/2 − π²/(2s²), with s² = w²(1+T²/v²). Its derivative with respect to the inertia factor v at v = 1 is −(π²/s² − 1)·T²/(1+T²), with s² = w²(1+T²). -/
theorem log_signal_derivative_with_respect_to_inertia (w T : ℝ) (hw : 0 < w) (hT : 0 < T) :
    deriv (fun v ↦ (-log (w ^ 2 * (1 + T ^ 2 / v ^ 2))) / 2 - π ^ 2 / (2 * w ^ 2 * (1 + T ^ 2 / v ^ 2))) 1 = (-(π ^ 2 / (w ^ 2 * (1 + T ^ 2)) - 1)) * T ^ 2 / (1 + T ^ 2) := by
  have hder : HasDerivAt (fun v ↦ (-log (w ^ 2 * (1 + T ^ 2 / v ^ 2))) / 2 - π ^ 2 / (2 * w ^ 2 * (1 + T ^ 2 / v ^ 2))) _ 1 :=
    ((((((hasDerivAt_const _ (T ^ 2)).fun_div ((hasDerivAt_id' _).fun_pow 2) (by positivity)).const_add 1).const_mul (w ^ 2)).log (by positivity)).fun_neg.div_const 2).fun_sub ((hasDerivAt_const _ (π ^ 2)).fun_div ((((hasDerivAt_const _ (T ^ 2)).fun_div ((hasDerivAt_id' _).fun_pow 2) (by positivity)).const_add 1).const_mul (2 * w ^ 2)) (by positivity))
  rw [hder.deriv]
  field_simp
  ring

end GeometricPhaseSignalOfAWave
